import Mathlib

/-!
# Curvature of a layered plate under eigenstrain: biaxial modulus and shift of origin

A flat plate consists of perfectly bonded, in-plane isotropic, linear elastic layers. Its biaxial modulus M(z) > 0 and in-plane eigenstrain e(z) depend only on the height z. There is no external load or normal stress along z, and slopes are small. The moments over the thickness are a = ∫M dz, b = ∫Mz dz, d = ∫Mz² dz, n = ∫Me dz and p = ∫Mez dz. With in-plane strain ε₀ + κz, vanishing resultant force and moment give the curvature κ = (ap − bn)/(ad − b²). Moving the origin up by s, so that z′ = z − s, leaves a and n unchanged and turns b into b − sa, d into d − 2sb + s²a, and p into p − sn. K and G are the bulk and shear moduli of an isotropic layer, whose stiffnesses are c₁₁ = K + 4G/3 and c₁₂ = K − 2G/3.
-/

open Real

namespace CurvatureOfALayeredPlateUnder

/-- For positive K and G, the biaxial modulus c₁₁ + c₁₂ − 2c₁₂²/c₁₁ of an isotropic layer equals 18KG/(3K + 4G). -/
theorem biaxial_modulus_from_bulk_and_shear_moduli (K G : ℝ) (hK : 0 < K) (hG : 0 < G) :
    K + 4 * G / 3 + (K - 2 * G / 3) - 2 * (K - 2 * G / 3) ^ 2 / (K + 4 * G / 3) = 18 * K * G / (3 * K + 4 * G) := by
  field_simp
  ring

/-- For positive a, b, n, p and s, the numerator ap − bn of the curvature keeps its value when p and b are replaced by the shifted moments p − sn and b − sa. -/
theorem curvature_numerator_unchanged_by_origin_shift (a b n p s : ℝ) (ha : 0 < a) (hb : 0 < b) (hn : 0 < n) (hp : 0 < p) (hs : 0 < s) :
    a * (p - s * n) - (b - s * a) * n = a * p - b * n := by
  ring

/-- For positive a, b, d and s, the denominator ad − b² of the curvature keeps its value when d and b are replaced by the shifted moments d − 2sb + s²a and b − sa. -/
theorem curvature_denominator_unchanged_by_origin_shift (a b d s : ℝ) (ha : 0 < a) (hb : 0 < b) (hd : 0 < d) (hs : 0 < s) :
    a * (d - 2 * s * b + s ^ 2 * a) - (b - s * a) ^ 2 = a * d - b ^ 2 := by
  ring

end CurvatureOfALayeredPlateUnder
